import Mathlib

/-!
# Ion-current ratios and activity coefficients in a binary liquid

A liquid solution of components 1 and 2, with mole fractions 1 − x and x, is in equilibrium with its ideal monatomic vapour in an effusion cell at temperature t. Q1 and Q2 are the vapour pressures of the pure liquids, and G1 and G2 are the activity coefficients γ₁ and γ₂ referred to them. A mass spectrometer records ion currents proportional to partial pressure divided by temperature: I₁ = g·S1·Q1·G1·(1 − x)/t and I₂ = g·S2·Q2·G2·x/t. Here S1 and S2 are the sensitivities, and g is a common factor for the cell opening and beam alignment.

A and B are the constant parameters of a model solution with ln γ₁ = x²(A − B + 2Bx) and ln γ₂ = (1 − x)²(A + 2Bx). Derivatives are taken with respect to x.
-/

open Real

namespace IonCurrentRatiosAndActivityCoefficients

/-- For positive quantities and a nonzero current I₁, the ratio I₂/I₁ multiplied by (1 − x)/x equals S2·Q2/(S1·Q1) times γ₂/γ₁. The common factor g and the temperature t cancel. -/
theorem weighted_current_ratio_eq_const_mul_activity_coefficient_ratio (x g t S1 S2 Q1 Q2 G1 G2 : ℝ) (hx : 0 < x) (hg : 0 < g) (ht : 0 < t) (hS1 : 0 < S1)
    (hS2 : 0 < S2) (hQ1 : 0 < Q1) (hQ2 : 0 < Q2) (hG1 : 0 < G1) (hG2 : 0 < G2)
    (hne : g * S1 * Q1 * G1 * (1 - x) / t ≠ 0) :
    g * S2 * Q2 * G2 * x / t / (g * S1 * Q1 * G1 * (1 - x) / t) * (1 - x) / x = S2 * Q2 / (S1 * Q1) * G2 / G1 := by
  grind

/-- In the two-parameter model, for x > 0, the derivative of ln γ₁ with respect to x is 2x(A − B + 3Bx). -/
theorem deriv_model_log_gamma1 (x A B : ℝ) (hx : 0 < x) :
    deriv (fun x ↦ x ^ 2 * (A - B + 2 * B * x)) x = 2 * x * (A - B + 3 * B * x) := by
  have hder : HasDerivAt (fun x ↦ x ^ 2 * (A - B + 2 * B * x)) _ x :=
    ((hasDerivAt_id' _).fun_pow 2).fun_mul (((hasDerivAt_id' _).const_mul (2 * B)).const_add (A - B))
  rw [hder.deriv]
  ring

/-- In the two-parameter model, for x > 0, the derivative of ln γ₂ with respect to x is −2(1 − x)(A − B + 3Bx). -/
theorem deriv_model_log_gamma2 (x A B : ℝ) (hx : 0 < x) :
    deriv (fun x ↦ (1 - x) ^ 2 * (A + 2 * B * x)) x = (-2) * (1 - x) * (A - B + 3 * B * x) := by
  have hder : HasDerivAt (fun x ↦ (1 - x) ^ 2 * (A + 2 * B * x)) _ x :=
    (((hasDerivAt_id' _).const_sub 1).fun_pow 2).fun_mul (((hasDerivAt_id' _).const_mul (2 * B)).const_add A)
  rw [hder.deriv]
  ring

/-- For x > 0, the activity coefficients of the two-parameter model satisfy the Gibbs–Duhem relation (1 − x)·d(ln γ₁)/dx = −x·d(ln γ₂)/dx. -/
theorem model_satisfies_gibbs_duhem (x A B : ℝ) (hx : 0 < x) :
    (1 - x) * deriv (fun x ↦ x ^ 2 * (A - B + 2 * B * x)) x = (-x) * deriv (fun x ↦ (1 - x) ^ 2 * (A + 2 * B * x)) x := by
  have hder1 : HasDerivAt (fun x ↦ x ^ 2 * (A - B + 2 * B * x)) _ x :=
    ((hasDerivAt_id' _).fun_pow 2).fun_mul (((hasDerivAt_id' _).const_mul (2 * B)).const_add (A - B))
  have hder2 : HasDerivAt (fun x ↦ (1 - x) ^ 2 * (A + 2 * B * x)) _ x :=
    (((hasDerivAt_id' _).const_sub 1).fun_pow 2).fun_mul (((hasDerivAt_id' _).const_mul (2 * B)).const_add A)
  rw [hder1.deriv, hder2.deriv]
  ring

end IonCurrentRatiosAndActivityCoefficients
